import Mathlib

/-!
# Precursor Uptake on Two Surfaces: Coverage and Selectivity

A precursor pulse delivers the same dose D (time integral of the partial pressure) to two initially empty surfaces. Uptake is irreversible and first order in empty sites, with constants k₁ > k₂ > 0. The coverages θ₁ and θ₂ are the fractions of reactive sites that have reacted, and the vacancies are 1 − θ₁ and 1 − θ₂.

In the rate equation, x is the dose D and a is the uptake constant of either surface. In the uptake function x/(eˣ − 1), x is the product of uptake constant and dose; the difference of this function's values at k₁D and k₂D is D · d ln(θ₁/θ₂)/dD. In the identity for the mean, u is the vacancy on surface 2 and s is the ratio k₁/k₂. In the normalised selectivity (θ₁ − θ₂)/(θ₁ + θ₂) = (x − 1)/(x + 1), x is the coverage ratio θ₁/θ₂.
-/

open Real

namespace PrecursorUptakeOnTwoSurfacesCoverage

/-- The coverage 1 − exp(−a x) has a derivative with respect to dose equal to the uptake constant a times the vacancy. -/
theorem coverage_satisfies_first_order_rate_equation (x a : ℝ) (hx : 0 < x) (ha : 0 < a) :
    deriv (fun x ↦ 1 - exp ((-a) * x)) x = a * (1 - (1 - exp ((-a) * x))) := by
  have hder : HasDerivAt (fun x ↦ 1 - exp ((-a) * x)) _ x :=
    ((hasDerivAt_id' _).const_mul (-a)).exp.const_sub 1
  rw [hder.deriv]
  ring

/-- For x > 0, the derivative of the uptake function x/(eˣ − 1) with respect to x is (eˣ − 1 − x eˣ)/(eˣ − 1)². -/
theorem deriv_uptake_function (x : ℝ) (hx : 0 < x) (hne : exp x - 1 ≠ 0) (hne1 : (exp x - 1) ^ 2 ≠ 0) :
    deriv (fun x ↦ x / (exp x - 1)) x = (exp x - 1 - x * exp x) / (exp x - 1) ^ 2 := by
  have hder : HasDerivAt (fun x ↦ x / (exp x - 1)) _ x :=
    (hasDerivAt_id' _).fun_div ((hasDerivAt_id' _).exp.sub_const 1) hne
  rw [hder.deriv]
  ring

/-- The weighted mean of the logarithms of s·uˢ and s^(−1/(s − 1)), with weights 1/s and 1 − 1/s, equals the logarithm of the vacancy u on surface 2. -/
theorem weighted_log_mean_eq_log_vacancy (u s : ℝ) (hu : 0 < u) (hs : 0 < s) (hne : s - 1 ≠ 0) :
    (log s + s * log u) / s - (1 - 1 / s) * log s / (s - 1) = log u := by
  field_simp
  ring

/-- The derivative of the normalised selectivity (x − 1)/(x + 1) with respect to the coverage ratio x is 2/(x + 1)². -/
theorem deriv_selectivity_wrt_coverage_ratio (x : ℝ) (hx : 0 < x) :
    deriv (fun x ↦ (x - 1) / (x + 1)) x = 2 / (x + 1) ^ 2 := by
  have hder : HasDerivAt (fun x ↦ (x - 1) / (x + 1)) _ x :=
    ((hasDerivAt_id' _).sub_const 1).fun_div ((hasDerivAt_id' _).add_const 1) (by positivity)
  rw [hder.deriv]
  ring

end PrecursorUptakeOnTwoSurfacesCoverage
